import Mathlib

/-!
# Saturation and power broadening of a two-level transition

A plane wave of field amplitude ES and intensity eS·cS·ES²/2 drives two-level molecules (number density NS, transition dipole muS, transition angular frequency wS). Here hS is ħ, eS the vacuum permittivity, cS the speed of light and Om = muS·ES/hS the Rabi frequency. The coherence decays with time constant t2; the lower-minus-upper population difference n relaxes to n0 with time constant t1. The saturation parameter is sg = Om²·t1·t2, and q is t2 times the Doppler-shifted angular detuning seen by a velocity class. All these quantities are taken positive.

The premise is the steady state of the optical Bloch equations in the rotating-wave approximation: n = n0(1 + q²)/(1 + sg + q²) and y = n0·Om·t2/(1 + sg + q²), where y is twice the imaginary part of the coherence ρ₂₁. A class's absorption, relative to its weak-field resonant value, is 1/(1 + sg + q²).
-/

open Real

namespace SaturationAndPowerBroadeningOfA

/-- The intensity divided by the saturation intensity eS·cS·hS²/(2·muS²·t1·t2) equals the squared Rabi frequency (muS·ES/hS)² times t1·t2. -/
theorem intensity_over_saturation_intensity_eq_saturation_parameter (t1 t2 muS ES hS eS cS : ℝ) (ht1 : 0 < t1) (ht2 : 0 < t2) (hmuS : 0 < muS) (hES : 0 < ES)
    (hhS : 0 < hS) (heS : 0 < eS) (hcS : 0 < cS) :
    eS * cS * ES ^ 2 / 2 / (eS * cS * hS ^ 2 / (2 * muS ^ 2 * t1 * t2)) = (muS * ES / hS) ^ 2 * t1 * t2 := by
  field_simp

/-- With the steady-state expressions for y and n inserted, the net upward transfer rate per molecule, Om·y/2, equals the relaxation rate (n0 − n)/(2·t1). -/
theorem net_excitation_rate_eq_relaxation_rate (Om t1 t2 n0 q : ℝ) (hOm : 0 < Om) (ht1 : 0 < t1) (ht2 : 0 < t2) (hn0 : 0 < n0)
    (hq : 0 < q) :
    Om * n0 * Om * t2 / (2 * (1 + q ^ 2 + Om ^ 2 * t1 * t2)) = (n0 - n0 * (1 + q ^ 2) / (1 + q ^ 2 + Om ^ 2 * t1 * t2)) / (2 * t1) := by
  field_simp
  ring

/-- The limiting absorbed power density NS·n0·hS·wS/(2·t1) divided by the saturation intensity equals NS·n0·wS·muS²·t2/(eS·cS·hS), the expression for the weak-field absorption coefficient at the centre of a homogeneous line. -/
theorem limiting_power_density_over_saturation_intensity (t1 t2 n0 muS NS wS hS eS cS : ℝ) (ht1 : 0 < t1) (ht2 : 0 < t2) (hn0 : 0 < n0)
    (hmuS : 0 < muS) (hNS : 0 < NS) (hwS : 0 < wS) (hhS : 0 < hS) (heS : 0 < eS)
    (hcS : 0 < cS) :
    NS * n0 * hS * wS / (2 * t1) / (eS * cS * hS ^ 2 / (2 * muS ^ 2 * t1 * t2)) = NS * n0 * wS * muS ^ 2 * t2 / (eS * cS * hS) := by
  field_simp

/-- At the detuning √(1 + sg)/t2, the relative absorption of a velocity class equals 1/(2(1 + sg)), half its resonant value at the same saturation parameter. -/
theorem absorption_is_half_peak_at_power_broadened_half_width (t2 sg : ℝ) (ht2 : 0 < t2) (hsg : 0 < sg) :
    1 / (1 + sg + (√(1 + sg) / t2) ^ 2 * t2 ^ 2) = 1 / (2 * (1 + sg)) := by
  field_simp
  rw [Real.sq_sqrt (by positivity)]
  ring

/-- The relative absorption of a velocity class equals the weak-field Lorentzian 1/(1 + q²) divided by 1 + sg/(1 + q²), where sg/(1 + q²) is the saturation parameter of that class. -/
theorem absorption_eq_weak_field_lorentzian_times_saturation_factor (sg q : ℝ) (hsg : 0 < sg) (hq : 0 < q) :
    1 / (1 + sg + q ^ 2) = 1 / (1 + q ^ 2) / (1 + sg / (1 + q ^ 2)) := by
  field_simp
  ring

/-- The relative absorption 1/(1 + sg + q²) of a velocity class exceeds the approximation that multiplies its weak-field Lorentzian by the resonant saturation factor 1/(1 + sg). The excess is sg·q²/((1 + sg)(1 + q²)(1 + sg + q²)). -/
theorem absorption_excess_over_resonant_saturation_approximation (sg q : ℝ) (hsg : 0 < sg) (hq : 0 < q) :
    1 / (1 + sg + q ^ 2) - 1 / ((1 + sg) * (1 + q ^ 2)) = sg * q ^ 2 / ((1 + sg) * (1 + q ^ 2) * (1 + sg + q ^ 2)) := by
  field_simp
  ring

end SaturationAndPowerBroadeningOfA
